import Mathlib

/-!
# Nickel hydroxide ion product in front of a cathode

Nickel deposition and hydrogen evolution share a cathode behind a stagnant layer with steady diffusion, constant diffusion coefficients and no migration, buffer, hydroxo complexes or precipitate. Water recombination is fast. Position z is the distance from the cathode divided by the layer thickness d. The nickel concentration is s + g·z, with s its value at the cathode and g the bulk value minus s. In the hydroxide zone (w > q), the hydroxide concentration is w − q − w·z, where w = i_H·d/(F·D_OH), q = D_H·c_H/D_OH, i_H is the hydrogen partial current density and c_H the bulk H⁺ concentration. The ion product is nickel concentration times hydroxide concentration squared. For uu = g(w − q)/(w·s) > 2 it peaks inside the solution, at z = zp, with value Pm. The symbol slope is the derivative of ln Pm with respect to w at fixed s, g and q.
-/

open Real

namespace NickelHydroxideIonProductInFront

/-- At the cathode, the derivative of the ion product with respect to z is (w − q)(g(w − q) − 2ws). -/
theorem ion_product_gradient_at_cathode (s g w q : ℝ) (hs : 0 < s) (hg : 0 < g) (hw : 0 < w) (hq : 0 < q) :
    deriv (fun z ↦ (s + g * z) * (w - q - w * z) ^ 2) 0 = (w - q) * (g * (w - q) - 2 * w * s) := by
  have hder : HasDerivAt (fun z ↦ (s + g * z) * (w - q - w * z) ^ 2) _ 0 :=
    (((hasDerivAt_id' _).const_mul g).const_add s).fun_mul ((((hasDerivAt_id' _).const_mul w).const_sub (w - q)).fun_pow 2)
  rw [hder.deriv]
  ring

/-- At position zp, the ion product of nickel hydroxide equals 4(w(s + g) − gq)³/(27g²w). -/
theorem ion_product_at_zp (s g w q Pm zp : ℝ) (hs : 0 < s) (hg : 0 < g) (hw : 0 < w) (hq : 0 < q)
    (ePm : Pm = 4 * (w * (s + g) - g * q) ^ 3 / (27 * g ^ 2 * w))
    (ezp : zp = (g * (w - q) - 2 * w * s) / (3 * g * w)) :
    (s + g * zp) * (w - q - w * zp) ^ 2 = Pm := by
  subst ezp ePm
  field_simp
  ring

/-- The ion product at zp divided by that at the cathode is 4(1 + uu)³/(27uu²). -/
theorem ion_product_ratio_zp_to_cathode (s g w q uu zp : ℝ) (hs : 0 < s) (hg : 0 < g) (hw : 0 < w) (hq : 0 < q)
    (hne : (s + g * 0) * (w - q - w * 0) ^ 2 ≠ 0) (hne1 : 27 * uu ^ 2 ≠ 0)
    (euu : uu = g * (w - q) / (w * s)) (ezp : zp = (g * (w - q) - 2 * w * s) / (3 * g * w)) :
    (s + g * zp) * (w - q - w * zp) ^ 2 / ((s + g * 0) * (w - q - w * 0) ^ 2) = 4 * (1 + uu) ^ 3 / (27 * uu ^ 2) := by
  subst ezp euu
  field_simp
  ring

/-- The derivative of Pm with respect to w at fixed s, g and q, divided by Pm, is 3(s + g)/(w(s + g) − gq) − 1/w. -/
theorem relative_derivative_of_peak_ion_product (s g w q Pm slope : ℝ) (hs : 0 < s) (hg : 0 < g) (hw : 0 < w) (hq : 0 < q)
    (hne : w * (s + g) - g * q ≠ 0) (hne1 : Pm ≠ 0)
    (ePm : Pm = 4 * (w * (s + g) - g * q) ^ 3 / (27 * g ^ 2 * w))
    (eslope : slope = 3 * (s + g) / (w * (s + g) - g * q) - 1 / w) :
    deriv (fun w ↦ 4 * (w * (s + g) - g * q) ^ 3 / (27 * g ^ 2 * w)) w / Pm = slope := by
  subst eslope ePm
  have hder : HasDerivAt (fun w ↦ 4 * (w * (s + g) - g * q) ^ 3 / (27 * g ^ 2 * w)) _ w :=
    (((((hasDerivAt_id' _).mul_const (s + g)).sub_const (g * q)).fun_pow 3).const_mul 4).fun_div ((hasDerivAt_id' _).const_mul (27 * g ^ 2)) (by positivity)
  rw [hder.deriv]
  field_simp
  ring

/-- The derivative of slope with respect to w at fixed s, g and q is −3(s + g)²/(w(s + g) − gq)² + 1/w². -/
theorem derivative_of_log_peak_slope (s g w q : ℝ) (hs : 0 < s) (hg : 0 < g) (hw : 0 < w) (hq : 0 < q)
    (hne : w * (s + g) - g * q ≠ 0) (hne1 : (w * (s + g) - g * q) ^ 2 ≠ 0) :
    deriv (fun w ↦ 3 * (s + g) / (w * (s + g) - g * q) - 1 / w) w = (-3) * (s + g) ^ 2 / (w * (s + g) - g * q) ^ 2 + 1 / w ^ 2 := by
  have hder : HasDerivAt (fun w ↦ 3 * (s + g) / (w * (s + g) - g * q) - 1 / w) _ w :=
    ((hasDerivAt_const _ (3 * (s + g))).fun_div (((hasDerivAt_id' _).mul_const (s + g)).sub_const (g * q)) hne).fun_sub ((hasDerivAt_const _ 1).fun_div (hasDerivAt_id' _) (by positivity))
  rw [hder.deriv]
  ring

end NickelHydroxideIonProductInFront
